import Mathlib

/-!
# Trapped oxide charge from two Fowler–Nordheim voltage shifts

A planar oxide of thickness L between gate and substrate carries the Fowler–Nordheim current density Aa·f²·exp(−Bb/f). Here f is the field magnitude at the cathode, Aa the prefactor and Bb the characteristic field in the exponent. A stress leaves fixed, laterally uniform charge in the previously uncharged oxide. The charge is assumed to lie outside both tunnelling regions, and barrier heights and tunnelling mass to stay unchanged, so the same current means the same cathode field. At constant current the voltage magnitude rises by p with the gate positive (substrate injection) and by n with the gate negative (gate injection). For ideal electrodes and uniform permittivity, Gauss's law puts the charge centroid at the distance L·p/(p + n) from the gate. The theorems take these two expressions as given and differentiate them. All six quantities are taken positive; positive shifts correspond to trapped electrons.
-/

open Real

namespace TrappedOxideChargeFromTwoFowler

/-- The derivative of the Fowler–Nordheim current density Aa·f²·exp(−Bb/f) with respect to the cathode field f is Aa·(2f + Bb)·exp(−Bb/f). -/
theorem fowler_nordheim_current_deriv_field (f Aa Bb : ℝ) (hf : 0 < f) (hAa : 0 < Aa) (hBb : 0 < Bb) :
    deriv (fun f ↦ Aa * f ^ 2 * exp ((-Bb) / f)) f = Aa * (2 * f + Bb) * exp ((-Bb) / f) := by
  have hder : HasDerivAt (fun f ↦ Aa * f ^ 2 * exp ((-Bb) / f)) _ f :=
    (((hasDerivAt_id' _).fun_pow 2).const_mul Aa).fun_mul ((hasDerivAt_const _ (-Bb)).fun_div (hasDerivAt_id' _) (by positivity)).exp
  rw [hder.deriv]
  field_simp
  ring

/-- At fixed gate-negative shift n, the derivative of the centroid's distance from the gate, L·p/(p + n), with respect to the gate-positive shift p is L·n/(p + n)². -/
theorem centroid_deriv_gate_positive_shift (L p n : ℝ) (hL : 0 < L) (hp : 0 < p) (hn : 0 < n) :
    deriv (fun p ↦ L * p / (p + n)) p = L * n / (p + n) ^ 2 := by
  have hder : HasDerivAt (fun p ↦ L * p / (p + n)) _ p :=
    ((hasDerivAt_id' _).const_mul L).fun_div ((hasDerivAt_id' _).add_const n) (by positivity)
  rw [hder.deriv]
  ring

/-- At fixed gate-positive shift p, the derivative of the centroid's distance from the gate, L·p/(p + n), with respect to the gate-negative shift n is −L·p/(p + n)². -/
theorem centroid_deriv_gate_negative_shift (L p n : ℝ) (hL : 0 < L) (hp : 0 < p) (hn : 0 < n) :
    deriv (fun n ↦ L * p / (p + n)) n = (-L) * p / (p + n) ^ 2 := by
  have hder : HasDerivAt (fun n ↦ L * p / (p + n)) _ n :=
    (hasDerivAt_const _ (L * p)).fun_div ((hasDerivAt_id' _).const_add p) (by positivity)
  rw [hder.deriv]
  ring

end TrappedOxideChargeFromTwoFowler
